import Mathlib

/-!
# Field slope of barrier escape and steady-state electron density in Schottky and Poole–Frenkel emission

An electron in an oxide escapes from a metal (Schottky) or a trap (Poole–Frenkel) by thermal activation. A field F lowers the zero-field barrier Eb by b·w, where w = √F and b is the lowering coefficient. The rate is taken as Γ = nu·exp(−(Eb − b·w)/kt), with kt the thermal energy k_BT and nu a field-independent attempt frequency.

For traps, take a uniform, neutral bulk with trap density Nt, density Nc of fixed negative compensating charges and free-electron density n. Traps are neutral when filled and singly positive when empty, so Nc + n are empty and Nt − Nc − n filled per unit volume. With a field-independent capture coefficient C, emission balances capture when Γ/C = n(Nc + n)/(Nt − Nc − n). The response g = d ln n/d ln Γ is expressed as the reciprocal of n·d ln(Γ/C)/dn.
-/

open Real

namespace FieldSlopeOfBarrierEscapeAnd

/-- The derivative of the logarithm of the thermally activated escape rate with respect to w = √F is b/kt, the lowering coefficient divided by the thermal energy. -/
theorem log_escape_rate_slope_in_sqrt_field (w b kt Eb nu : ℝ) (hw : 0 < w) (hb : 0 < b) (hkt : 0 < kt) (hEb : 0 < Eb) (hnu : 0 < nu) :
    deriv (fun w ↦ log (nu * exp ((-(Eb - b * w)) / kt))) w = b / kt := by
  have hder : HasDerivAt (fun w ↦ log (nu * exp ((-(Eb - b * w)) / kt))) _ w :=
    (((((hasDerivAt_id' _).const_mul b).const_sub Eb).fun_neg.div_const kt).exp.const_mul nu).log (by positivity)
  rw [hder.deriv]
  field_simp

/-- For the steady-state expression Γ/C = n(Nc + n)/(Nt − Nc − n), the reciprocal of n·d ln(Γ/C)/dn, which is the response g, equals 1/[1 + n/(Nc + n) + n/(Nt − Nc − n)]. The densities n, Nc and Nt are assumed positive and the denominators nonzero. -/
theorem log_response_of_electron_density_to_escape_rate (n Nc Nt : ℝ) (hn : 0 < n) (hNc : 0 < Nc) (hNt : 0 < Nt)
    (hne : n * deriv (fun n ↦ log (n * (Nc + n) / (Nt - Nc - n))) n ≠ 0)
    (hne1 : Nt - Nc - n ≠ 0) (hne2 : 1 + n / (Nc + n) + n / (Nt - Nc - n) ≠ 0) :
    1 / (n * deriv (fun n ↦ log (n * (Nc + n) / (Nt - Nc - n))) n) = 1 / (1 + n / (Nc + n) + n / (Nt - Nc - n)) := by
  have hder : HasDerivAt (fun n ↦ log (n * (Nc + n) / (Nt - Nc - n))) _ n :=
    (((hasDerivAt_id' _).fun_mul ((hasDerivAt_id' _).const_add Nc)).fun_div ((hasDerivAt_id' _).const_sub (Nt - Nc)) hne1).log (by positivity)
  rw [hder.deriv]
  field_simp
  ring

end FieldSlopeOfBarrierEscapeAnd
